import Mathlib

/-!
# Band gap of AlInGaN along the GaN-matched line: correct and double-counted Al–In bowing

The alloy AlInGaN has Al, In, Ga fractions x=(1−s)y, z=sy, g=1−y. By Vegard's law, one fixed s matches it to GaN's lattice for every y. With AlN, InN, GaN gaps eA, eI, eG and constant bowing coefficients pAG (Al–Ga), pIG (In–Ga), pAI (Al–In), its unstrained gap is assumed to be

full = x·eA + z·eI + g·eG − pAG·xg − pIG·zg − pAI·xz.

Abbreviations are Cs=s(1−s)·pAI, Ps=s·pIG+(1−s)·pAG and the InAlN gap ems=(1−s)·eA+s·eI−Cs. The pseudo-binary form (1−y)·eG+y·ems−B·y(1−y) is called good for B=Ps−Cs, bad for B=Ps+Cs (Al–In bowing counted twice), and halfway for B=Ps.

slope0=s(eI−eG−pIG)+(1−s)(eA−eG−pAG) is the weighted mean of the slopes of the InGaN and AlGaN gaps with respect to In and Al fraction, at pure GaN. terngood is full with eA=eG, pAG=0 and pAI=pIG=bb.
-/

open Real

namespace BandGapOfAlinganAlongThe

/-- At y = 1 the pairwise-bowing gap equals ems = (1−s)·eA + s·eI − Cs. -/
theorem gap_at_inaln_end (s eA eI eG pAG pIG pAI Cs ems : ℝ) (hs : 0 < s) (heA : 0 < eA) (heI : 0 < eI)
    (heG : 0 < eG) (hpAG : 0 < pAG) (hpIG : 0 < pIG) (hpAI : 0 < pAI)
    (eCs : Cs = s * (1 - s) * pAI) (eems : ems = (1 - s) * eA + s * eI - Cs) :
    (1 - s) * 1 * eA + s * 1 * eI + (1 - (1 - s) * 1 - s * 1) * eG - pAG * ((1 - s) * 1) * (1 - (1 - s) * 1 - s * 1) - pIG * (s * 1) * (1 - (1 - s) * 1 - s * 1) - pAI * ((1 - s) * 1) * (s * 1) = ems := by
  subst eems eCs
  ring

/-- The double-counted gap minus the GaN gap equals y·[ems − eG − (Ps + Cs)(1−y)]. -/
theorem double_counted_gap_relative_to_gan (y s eA eI eG pAG pIG pAI Cs Ps ems bad : ℝ) (hy : 0 < y) (hs : 0 < s) (heA : 0 < eA)
    (heI : 0 < eI) (heG : 0 < eG) (hpAG : 0 < pAG) (hpIG : 0 < pIG) (hpAI : 0 < pAI)
    (eCs : Cs = s * (1 - s) * pAI) (ePs : Ps = s * pIG + (1 - s) * pAG)
    (eems : ems = (1 - s) * eA + s * eI - Cs)
    (ebad : bad = (1 - y) * eG + y * ems - (Ps + Cs) * y * (1 - y)) :
    bad - eG = y * (ems - eG - (Ps + Cs) * (1 - y)) := by
  subst ebad eems ePs eCs
  ring

/-- At y = 0 the double-counted formula gives the GaN gap eG. -/
theorem double_counted_gap_at_gan_end (s eA eI eG pAG pIG pAI : ℝ) (hs : 0 < s) (heA : 0 < eA) (heI : 0 < eI) (heG : 0 < eG)
    (hpAG : 0 < pAG) (hpIG : 0 < pIG) (hpAI : 0 < pAI) :
    (1 - 0) * eG + 0 * ((1 - s) * eA + s * eI - s * (1 - s) * pAI) - (s * pIG + (1 - s) * pAG + s * (1 - s) * pAI) * 0 * (1 - 0) = eG := by
  ring

/-- At y = 1 the double-counted formula gives the InAlN gap ems. -/
theorem double_counted_gap_at_inaln_end (s eA eI eG pAG pIG pAI Cs ems : ℝ) (hs : 0 < s) (heA : 0 < eA) (heI : 0 < eI)
    (heG : 0 < eG) (hpAG : 0 < pAG) (hpIG : 0 < pIG) (hpAI : 0 < pAI)
    (eCs : Cs = s * (1 - s) * pAI) (eems : ems = (1 - s) * eA + s * eI - Cs) :
    (1 - 1) * eG + 1 * ((1 - s) * eA + s * eI - s * (1 - s) * pAI) - (s * pIG + (1 - s) * pAG + s * (1 - s) * pAI) * 1 * (1 - 1) = ems := by
  subst eems eCs
  ring

/-- When Al is given the gap parameters of Ga, the pairwise-bowing gap becomes that of InGaN with indium fraction sy and bowing coefficient bb. -/
theorem ternary_limit_is_ingan_gap (y s eI eG bb terngood : ℝ) (hy : 0 < y) (hs : 0 < s) (heI : 0 < eI) (heG : 0 < eG)
    (hbb : 0 < bb)
    (eterngood : terngood = (1 - s) * y * eG + s * y * eI + (1 - (1 - s) * y - s * y) * eG - 0 * ((1 - s) * y) * (1 - (1 - s) * y - s * y) - bb * (s * y) * (1 - (1 - s) * y - s * y) - bb * ((1 - s) * y) * (s * y)) :
    terngood = (1 - s * y) * eG + s * y * eI - bb * s * y * (1 - s * y) := by
  subst eterngood
  ring

/-- The Al–In contribution to the double-counted gap, taken as pAI times the derivative of that gap with respect to pAI, is −Cs·(2y − y²). -/
theorem al_in_contribution_to_double_counted_gap (y s eA eI eG pAG pIG pAI Cs : ℝ) (hy : 0 < y) (hs : 0 < s) (heA : 0 < eA) (heI : 0 < eI)
    (heG : 0 < eG) (hpAG : 0 < pAG) (hpIG : 0 < pIG) (hpAI : 0 < pAI)
    (eCs : Cs = s * (1 - s) * pAI) :
    pAI * deriv (fun pAI ↦ (1 - y) * eG + y * ((1 - s) * eA + s * eI - s * (1 - s) * pAI) - (s * pIG + (1 - s) * pAG + s * (1 - s) * pAI) * y * (1 - y)) pAI = (-Cs) * (2 * y - y ^ 2) := by
  subst eCs
  have hder : HasDerivAt (fun pAI ↦ (1 - y) * eG + y * ((1 - s) * eA + s * eI - s * (1 - s) * pAI) - (s * pIG + (1 - s) * pAG + s * (1 - s) * pAI) * y * (1 - y)) _ pAI :=
    (((((hasDerivAt_id' _).const_mul (s * (1 - s))).const_sub ((1 - s) * eA + s * eI)).const_mul y).const_add ((1 - y) * eG)).fun_sub (((((hasDerivAt_id' _).const_mul (s * (1 - s))).const_add (s * pIG + (1 - s) * pAG)).mul_const y).mul_const (1 - y))
  rw [hder.deriv]
  ring

/-- The Al–In contribution to the pairwise-bowing gap, taken as pAI times the derivative of that gap with respect to pAI, is −Cs·y². -/
theorem al_in_contribution_to_pairwise_gap (y s eA eI eG pAG pIG pAI Cs : ℝ) (hy : 0 < y) (hs : 0 < s) (heA : 0 < eA) (heI : 0 < eI)
    (heG : 0 < eG) (hpAG : 0 < pAG) (hpIG : 0 < pIG) (hpAI : 0 < pAI)
    (eCs : Cs = s * (1 - s) * pAI) :
    pAI * deriv (fun pAI ↦ (1 - s) * y * eA + s * y * eI + (1 - (1 - s) * y - s * y) * eG - pAG * ((1 - s) * y) * (1 - (1 - s) * y - s * y) - pIG * (s * y) * (1 - (1 - s) * y - s * y) - pAI * ((1 - s) * y) * (s * y)) pAI = (-Cs) * y ^ 2 := by
  subst eCs
  have hder : HasDerivAt (fun pAI ↦ (1 - s) * y * eA + s * y * eI + (1 - (1 - s) * y - s * y) * eG - pAG * ((1 - s) * y) * (1 - (1 - s) * y - s * y) - pIG * (s * y) * (1 - (1 - s) * y - s * y) - pAI * ((1 - s) * y) * (s * y)) _ pAI :=
    (((hasDerivAt_id' _).mul_const ((1 - s) * y)).mul_const (s * y)).const_sub ((1 - s) * y * eA + s * y * eI + (1 - (1 - s) * y - s * y) * eG - pAG * ((1 - s) * y) * (1 - (1 - s) * y - s * y) - pIG * (s * y) * (1 - (1 - s) * y - s * y))
  rw [hder.deriv]
  ring

/-- The pairwise-bowing gap equals the composition-weighted mean of the three binary gaps minus Ps·y(1−y) and minus Cs·y². -/
theorem gap_grouped_by_bowing_terms (y s eA eI eG pAG pIG pAI Cs Ps full : ℝ) (hy : 0 < y) (hs : 0 < s) (heA : 0 < eA)
    (heI : 0 < eI) (heG : 0 < eG) (hpAG : 0 < pAG) (hpIG : 0 < pIG) (hpAI : 0 < pAI)
    (eCs : Cs = s * (1 - s) * pAI) (ePs : Ps = s * pIG + (1 - s) * pAG)
    (efull : full = (1 - s) * y * eA + s * y * eI + (1 - (1 - s) * y - s * y) * eG - pAG * ((1 - s) * y) * (1 - (1 - s) * y - s * y) - pIG * (s * y) * (1 - (1 - s) * y - s * y) - pAI * ((1 - s) * y) * (s * y)) :
    full = (1 - y) * eG + y * ((1 - s) * eA + s * eI) - Ps * y * (1 - y) - Cs * y ^ 2 := by
  subst efull ePs eCs
  ring

/-- The pairwise-bowing gap equals the pseudo-binary form between GaN and InAlN with bowing coefficient B = Ps − Cs. -/
theorem gap_has_pseudo_binary_form (y s eA eI eG pAG pIG pAI full Cs Ps ems good : ℝ) (hy : 0 < y) (hs : 0 < s)
    (heA : 0 < eA) (heI : 0 < eI) (heG : 0 < eG) (hpAG : 0 < pAG) (hpIG : 0 < pIG)
    (hpAI : 0 < pAI)
    (efull : full = (1 - s) * y * eA + s * y * eI + (1 - (1 - s) * y - s * y) * eG - pAG * ((1 - s) * y) * (1 - (1 - s) * y - s * y) - pIG * (s * y) * (1 - (1 - s) * y - s * y) - pAI * ((1 - s) * y) * (s * y))
    (eCs : Cs = s * (1 - s) * pAI) (ePs : Ps = s * pIG + (1 - s) * pAG)
    (eems : ems = (1 - s) * eA + s * eI - Cs)
    (egood : good = (1 - y) * eG + y * ems - (Ps - Cs) * y * (1 - y)) :
    full = good := by
  subst egood eems ePs eCs efull
  ring

/-- The expression ems − eG − Ps + Cs for the initial slope of the correct pseudo-binary form equals slope0, the weighted mean of the InGaN and AlGaN initial slopes, which does not contain pAI. -/
theorem initial_slope_is_weighted_mean_of_ternary_slopes (s eA eI eG pAG pIG pAI Cs Ps ems slope0 : ℝ) (hs : 0 < s) (heA : 0 < eA) (heI : 0 < eI)
    (heG : 0 < eG) (hpAG : 0 < pAG) (hpIG : 0 < pIG) (hpAI : 0 < pAI)
    (eCs : Cs = s * (1 - s) * pAI) (ePs : Ps = s * pIG + (1 - s) * pAG)
    (eems : ems = (1 - s) * eA + s * eI - Cs)
    (eslope0 : slope0 = s * (eI - eG - pIG) + (1 - s) * (eA - eG - pAG)) :
    ems - eG - Ps + Cs = slope0 := by
  subst eslope0 eems ePs eCs
  ring

/-- The double-counted gap minus the pairwise-bowing gap equals −2s(1−s)·pAI·y(1−y). -/
theorem error_of_double_counted_gap (y s eA eI eG pAG pIG pAI Cs Ps ems bad full : ℝ) (hy : 0 < y) (hs : 0 < s)
    (heA : 0 < eA) (heI : 0 < eI) (heG : 0 < eG) (hpAG : 0 < pAG) (hpIG : 0 < pIG)
    (hpAI : 0 < pAI) (eCs : Cs = s * (1 - s) * pAI) (ePs : Ps = s * pIG + (1 - s) * pAG)
    (eems : ems = (1 - s) * eA + s * eI - Cs)
    (ebad : bad = (1 - y) * eG + y * ems - (Ps + Cs) * y * (1 - y))
    (efull : full = (1 - s) * y * eA + s * y * eI + (1 - (1 - s) * y - s * y) * eG - pAG * ((1 - s) * y) * (1 - (1 - s) * y - s * y) - pIG * (s * y) * (1 - (1 - s) * y - s * y) - pAI * ((1 - s) * y) * (s * y)) :
    bad - full = (-2) * s * (1 - s) * pAI * y * (1 - y) := by
  subst efull ebad eems ePs eCs
  ring

/-- The pseudo-binary form with B = Ps, minus the pairwise-bowing gap, equals −Cs·y(1−y). -/
theorem error_of_omitting_al_in_term_from_bowing (y s eA eI eG pAG pIG pAI Cs full Ps ems halfway : ℝ) (hy : 0 < y) (hs : 0 < s)
    (heA : 0 < eA) (heI : 0 < eI) (heG : 0 < eG) (hpAG : 0 < pAG) (hpIG : 0 < pIG)
    (hpAI : 0 < pAI) (eCs : Cs = s * (1 - s) * pAI)
    (efull : full = (1 - s) * y * eA + s * y * eI + (1 - (1 - s) * y - s * y) * eG - pAG * ((1 - s) * y) * (1 - (1 - s) * y - s * y) - pIG * (s * y) * (1 - (1 - s) * y - s * y) - pAI * ((1 - s) * y) * (s * y))
    (ePs : Ps = s * pIG + (1 - s) * pAG) (eems : ems = (1 - s) * eA + s * eI - Cs)
    (ehalfway : halfway = (1 - y) * eG + y * ems - Ps * y * (1 - y)) :
    halfway - full = (-Cs) * y * (1 - y) := by
  subst ehalfway eems ePs efull eCs
  ring

end BandGapOfAlinganAlongThe
